import Mathlib

/-!
# A common temperature error in the half-gap and band velocity of a narrow-gap semiconductor

A semiconductor has bands E = ±√(Δ² + (ħvk)²), with temperature-independent half-gap Δ and velocity v. For nondegenerate carriers in equilibrium, the electron and hole densities give y = √(np) ∝ (Δ/ħv)³K₂(x)/x, where x = Δ/(k_B T) and K₁, K₂ are modified Bessel functions. Readings at temperatures T₁ < T₂ determine Δ and v. The symbols qa and qb are the positive values of q = xK₁(x)/K₂(x) at T₁ and T₂.

To first order, effective reading errors e₁ and e₂ give δln Δ = (e₂ − e₁)/D and δln v = (qb·e₁ − qa·e₂)/(3D), where D = qa − qb > 0. If both recorded temperatures are too high by the same relative error tau and the densities are exact, then e₁ = −(3 + qa)·tau and e₂ = −(3 + qb)·tau. Taking these formulas as premises, the theorems evaluate D·δln Δ and D·δln v.
-/

open Real

namespace ACommonTemperatureErrorInThe

/-- For a common relative temperature error tau, the combination e₂ − e₁, which is D times the first-order relative error of the half-gap, equals (qa − qb)·tau. -/
theorem half_gap_error_numerator_for_common_temperature_error (qa qb tau : ℝ) (hqa : 0 < qa) (hqb : 0 < qb) (htau : 0 < tau) :
    (-(3 + qb)) * tau + (3 + qa) * tau = (qa - qb) * tau := by
  ring

/-- For a common relative temperature error tau, the combination (qb·e₁ − qa·e₂)/3, which is D times the first-order relative error of the band velocity, equals (qa − qb)·tau. -/
theorem velocity_error_numerator_for_common_temperature_error (qa qb tau : ℝ) (hqa : 0 < qa) (hqb : 0 < qb) (htau : 0 < tau) :
    ((-qb) * (3 + qa) * tau + qa * (3 + qb) * tau) / 3 = (qa - qb) * tau := by
  ring

end ACommonTemperatureErrorInThe
